import Mathlib

/-!
# Band-bottom energy of a crystal in the cellular method

In the cellular method, the cell of a crystal with one atom per cell is replaced by a sphere of radius r with the ion at its centre. The electron state at the bottom of the band is an s state with zero slope at the surface of the sphere. The potential energy at the surface is taken as −2/r, and the electron density there as equal to the mean density in the sphere, over the whole range of radii considered. With lengths in bohr and energies in rydberg, the energy of this state is then −3/r + b²/r³, where b > 0 is the cell radius at which this energy is lowest.
-/

open Real

namespace BandBottomEnergyOfACrystal

/-- At the cell radius b, the band-bottom energy −3/r + b²/r³ equals −2/b, the potential energy at the cell surface. -/
theorem band_bottom_energy_eq_surface_potential_at_minimum (b : ℝ) (hb : 0 < b) :
    (-3) / b + b ^ 2 / b ^ 3 = (-2) / b := by
  field_simp
  ring

/-- The band-bottom energy −3/r + b²/r³ is zero at the cell radius r = b/√3. -/
theorem band_bottom_energy_eq_zero_at_b_div_sqrt_three (b : ℝ) (hb : 0 < b) :
    (-3) / (b / √3) + b ^ 2 / (b / √3) ^ 3 = 0 := by
  field_simp
  rw [Real.sq_sqrt (by positivity)]
  ring

end BandBottomEnergyOfACrystal
